import Mathlib

/-!
# Crossing energy and tunnelling times for the ionisation of a relaxed vacancy

A neutral vacancy in HfO₂ releases an electron. Along one lattice mode of angular frequency ω, the bound and ionised states have parabolic energy curves of equal curvature that cross between their minima. With the electron at the band edge, the ionised minimum lies et above the bound one; d is the lattice relaxation energy, and rr = et/d. At temperature T, a = ħω/(2kT). The times τ₁ and τ₂ are minus the energy derivatives of the tunnelling actions between turning point and crossing on the bound and ionised curves. At the energy that makes the lattice exponent stationary, ωτ₁ = (a − arsinh(rr · sinh a))/2 and ωτ₂ = a − ωτ₁ = (a + arsinh(rr · sinh a))/2. If the electron leaves at depth ε below the band edge, (et − ε)/d takes the place of rr.
-/

open Real

namespace CrossingEnergyAndTunnellingTimesFor

/-- The energy of the curve crossing above the bound minimum, (et + d)²/(4d), has the derivative (1 + et/d)/2 with respect to et. -/
theorem deriv_crossing_energy_wrt_ionised_minimum (d et : ℝ) (hd : 0 < d) (het : 0 < et) :
    deriv (fun et ↦ (et + d) ^ 2 / (4 * d)) et = (1 + et / d) / 2 := by
  have hder : HasDerivAt (fun et ↦ (et + d) ^ 2 / (4 * d)) _ et :=
    (((hasDerivAt_id' _).add_const d).fun_pow 2).div_const (4 * d)
  rw [hder.deriv]
  field_simp
  ring

/-- As a function of a, ωτ₂ has the slope (1 + rr)/2 at a = 0. -/
theorem deriv_omega_tau_two_at_zero (rr : ℝ) (hrr : 0 < rr) :
    deriv (fun a ↦ (a + arsinh (rr * sinh a)) / 2) 0 = (1 + rr) / 2 := by
  have hder : HasDerivAt (fun a ↦ (a + arsinh (rr * sinh a)) / 2) _ 0 :=
    ((hasDerivAt_id' _).fun_add ((hasDerivAt_id' _).sinh.const_mul rr).arsinh).div_const 2
  rw [hder.deriv]
  norm_num

/-- The sum a + ωτ₁, which arises from ωτ₂ = a − ωτ₁ if the sign is flipped and the same τ₁ is kept, has the slope (3 − rr)/2 at a = 0. -/
theorem deriv_add_omega_tau_one_at_zero (rr : ℝ) (hrr : 0 < rr) :
    deriv (fun a ↦ a + (a - arsinh (rr * sinh a)) / 2) 0 = (3 - rr) / 2 := by
  have hder : HasDerivAt (fun a ↦ a + (a - arsinh (rr * sinh a)) / 2) _ 0 :=
    (hasDerivAt_id' _).fun_add (((hasDerivAt_id' _).fun_sub ((hasDerivAt_id' _).sinh.const_mul rr).arsinh).div_const 2)
  rw [hder.deriv]
  simp
  ring

/-- For an electron leaving at depth ε = et + d, where the ratio (et − ε)/d is −1, the expression for 2ωτ₂ is zero at every positive a. -/
theorem two_omega_tau_two_eq_zero_at_ratio_neg_one (a : ℝ) (ha : 0 < a) :
    a + arsinh (-sinh a) = 0 := by
  norm_num

end CrossingEnergyAndTunnellingTimesFor
